import Mathlib

/-!
# Path length of an ion slowed by elastic collisions: energy transfer and moments

An ion of mass A and speed v enters an amorphous target of randomly placed atoms of mass B at rest. It loses energy only in independent elastic two-body collisions. At ion energy E, the cross-section for an energy transfer T is dσ = C E^(−1/2) T^(−3/2) dT for 0 < T ≤ g E, where C is a constant and g = 4AB/(A + B)² is the largest fraction of its energy that the ion can lose in one collision.

R is the path length travelled until the energy has fallen to zero, and ⟨ ⟩ denotes the mean over its distribution. Two ratios of moments describe the shape of this distribution: q2 = ⟨R⟩²/⟨R²⟩ and q3 = ⟨R⟩⟨R²⟩/⟨R³⟩. For this cross-section they are q2 = 1 − g/6 and q3 = 1 − g/3 + g²/15, which the theorems take as hypotheses.
-/

open Real

namespace PathLengthOfAnIonSlowed

/-- A target atom of mass B that recoils with speed 2Av/(A + B), as after a head-on elastic collision, has a kinetic energy of 4AB/(A + B)² times the ion's initial kinetic energy. -/
theorem head_on_recoil_energy_eq_fraction_of_ion_energy (A B v : ℝ) (hA : 0 < A) (hB : 0 < B) (hv : 0 < v) :
    B / 2 * (2 * A * v / (A + B)) ^ 2 = 4 * A * B / (A + B) ^ 2 * (A * v ^ 2 / 2) := by
  field_simp
  ring

/-- The third central moment of the path length, divided by ⟨R⟩³, has the numerator 1 − q3(3 − 2 q2) over the denominator q2 q3. This numerator equals g²(2 − g)/45. -/
theorem third_central_moment_numerator (g q2 q3 : ℝ) (hg : 0 < g) (eq2 : q2 = 1 - g / 6) (eq3 : q3 = 1 - g / 3 + g ^ 2 / 15) :
    1 - q3 * (3 - 2 * q2) = g ^ 2 * (2 - g) / 45 := by
  subst eq3 eq2
  ring

/-- In the fourth central moment of the path length, divided by ⟨R⟩⁴, the terms from moments below the fourth add up to −(4 − 6 q3 + 3 q2 q3)/(q2 q3). The expression in the first parentheses equals 1 + g/2 − g²/30 − g³/30. -/
theorem fourth_central_moment_lower_terms_numerator (g q2 q3 : ℝ) (hg : 0 < g) (eq2 : q2 = 1 - g / 6) (eq3 : q3 = 1 - g / 3 + g ^ 2 / 15) :
    4 - 6 * q3 + 3 * q2 * q3 = 1 + g / 2 - g ^ 2 / 30 - g ^ 3 / 30 := by
  subst eq3 eq2
  ring

end PathLengthOfAnIonSlowed
